import Mathlib

/-!
# Induction energy of an S-state atom near a point charge or an octahedral molecule: quadrupole share and length scaling

An S-state atom (Zn) with dipole polarizability aa, quadrupole polarizability bb and none of higher rank lies at distance rs from the centre of a source, without charge overlap. The source is a point charge +e or a rigid neutral octahedral molecule (SF₆) whose only moment is a hexadecapole of magnitude hx, with charges counted in units of e. With κ = e²/(4πε₀), the second-order induction energy E is taken as given:

charge: −E = (κ/2)(aa + bb/rs²)/rs⁴,
molecule: −E = (κ/2)·f·hx²(aa + gg·bb/rs²)/rs¹².

The numbers f and gg depend on orientation; gg is 9 with the atom on a fourfold axis and 21 on a twofold axis. With p = bb/(aa·rs²), the quadrupole polarizability supplies the share gg·p/(1 + gg·p) of the energy near the molecule. The factor lam rescales distances. All variables are positive.
-/

open Real

namespace InductionEnergyOfAnSState

/-- At a common distance, the share of the induction energy due to the quadrupole polarizability on a twofold axis exceeds that on a fourfold axis by 12/(1/p + 30 + 189p). -/
theorem quadrupole_share_twofold_minus_fourfold (p : ℝ) (hp : 0 < p) :
    21 * p / (1 + 21 * p) - 9 * p / (1 + 9 * p) = 12 / (1 / p + 30 + 189 * p) := by
  field_simp
  ring

/-- The two expressions 12p/((1 + 9p)(1 + 21p)) and 12/(1/p + 30 + 189p) for the difference between the twofold and fourfold quadrupole shares are equal. -/
theorem quadrupole_share_difference_forms_agree (p : ℝ) (hp : 0 < p) :
    12 * p / ((1 + 9 * p) * (1 + 21 * p)) = 12 / (1 / p + 30 + 189 * p) := by
  field_simp
  ring

/-- The expression for the induction energy near the point charge, without its constant prefactor, is unchanged when the distance is multiplied by lam, the dipole polarizability by lam⁴ and the quadrupole polarizability by lam⁶. -/
theorem charge_induction_energy_invariant_under_rescaling (lam aa bb rs : ℝ) (hlam : 0 < lam) (haa : 0 < aa) (hbb : 0 < bb) (hrs : 0 < rs) :
    (lam ^ 4 * aa + lam ^ 6 * bb / (lam * rs) ^ 2) / (lam * rs) ^ 4 = (aa + bb / rs ^ 2) / rs ^ 4 := by
  field_simp

/-- The expression for the induction energy near the octahedral molecule, without its constant prefactor, is unchanged when the distance is multiplied by lam, the dipole polarizability and the hexadecapole each by lam⁴, and the quadrupole polarizability by lam⁶. -/
theorem hexadecapole_induction_energy_invariant_under_rescaling (lam aa bb hx rs gg : ℝ) (hlam : 0 < lam) (haa : 0 < aa) (hbb : 0 < bb) (hhx : 0 < hx)
    (hrs : 0 < rs) (hgg : 0 < gg) :
    (lam ^ 4 * hx) ^ 2 * (lam ^ 4 * aa + gg * lam ^ 6 * bb / (lam * rs) ^ 2) / (lam * rs) ^ 12 = hx ^ 2 * (aa + gg * bb / rs ^ 2) / rs ^ 12 := by
  field_simp

end InductionEnergyOfAnSState
